import Mathlib

/-!
# Angular factors of the tensor polarisability of hyperfine levels

An isolated atomic level with electronic angular momentum Jq = J and nuclear spin Iq = I splits into hyperfine levels of total angular momentum Fq = F (units of ħ). A static, uniform electric field causes a tensor Stark shift small against the hyperfine intervals; there is no magnetic field.

Xg is X = F(F+1)+J(J+1)−I(I+1), twice the eigenvalue of 𝐉·𝐅; XS is X for J=2, I=9/2. Ng is N = 3X(X−1)−4F(F+1)J(J+1). For J≥1, the tensor polarisabilities of the hyperfine and electronic levels have the ratio α₂(F)/α₂(J) = N/D, with D = (2F+3)(2F+2)J(2J−1). This ratio comes from the Wigner–Eckart theorem and the contractions S = ΣQᵢₖ(𝐉)Qᵢₖ(𝐅) and S₀ = ΣQᵢₖ(𝐅)Qᵢₖ(𝐅), where Qᵢₖ(𝐀) = (3/2)(AᵢAₖ+AₖAᵢ)−δᵢₖ𝐀². The operator algebra is taken as given; the identities below concern the quantum numbers.
-/

open Real

namespace AngularFactorsOfTheTensorPolarisability

/-- The expression 9(X/2)² − 9X/4 − 3J(J+1)F(F+1) for the eigenvalue of S in the level F equals 3N/4. -/
theorem mixed_contraction_eigenvalue_eq_three_quarters_numerator (Fq Jq Iq Xg Ng : ℝ) (hFq : 0 < Fq) (hJq : 0 < Jq) (hIq : 0 < Iq)
    (eXg : Xg = Fq * (Fq + 1) + Jq * (Jq + 1) - Iq * (Iq + 1))
    (eNg : Ng = 3 * Xg * (Xg - 1) - 4 * Fq * (Fq + 1) * Jq * (Jq + 1)) :
    9 * (Xg / 2) ^ 2 - 9 * Xg / 4 - 3 * Jq * (Jq + 1) * Fq * (Fq + 1) = 3 * Ng / 4 := by
  subst eNg eXg
  ring

/-- The expression 6[F(F+1)]² − (9/2)F(F+1) for the eigenvalue of S₀ factorises as (3/4)F(2F−1)(2F+2)(2F+3). -/
theorem self_contraction_eigenvalue_factorises (Fq : ℝ) (hFq : 0 < Fq) :
    6 * (Fq * (Fq + 1)) ^ 2 - 9 * Fq * (Fq + 1) / 2 = 3 / 4 * Fq * (2 * Fq - 1) * (2 * Fq + 2) * (2 * Fq + 3) := by
  ring

end AngularFactorsOfTheTensorPolarisability
